import Mathlib

/-!
# Change of variable for the ordering dose of a moving thermal zone

A hot zone moves at constant speed v along a block copolymer film. At position x from the zone's centre, the absolute temperature is assumed to be T = Tₚ − a x²/2, with peak temperature Tₚ and curvature a > 0. The film orders with a single Arrhenius relaxation time τ(T), and one pass delivers the dose D = (1/v) ∫ dx/τ, integrated across the zone.

In the theorems, el is the length ℓ = √(2Tₚ/a), so that T/Tₚ = 1 − x²/ℓ². It is the distance at which the extrapolated parabola would reach absolute zero, rather than the zone's half-length. The dimensionless variable y is introduced by the substitution x = ℓy/√(1 + y²), which makes the Arrhenius exponent in the dose integral quadratic in y. Both theorems take y > 0, the side ahead of the centre.
-/

open Real

namespace ChangeOfVariableForTheOrdering

/-- At x = ℓy/√(1 + y²), with y > 0, ℓ > 0 and T/Tₚ = 1 − x²/ℓ² nonzero, the quantity Tₚ/T − 1 equals y². -/
theorem peak_to_local_temperature_ratio_sub_one_eq_sq (y el : ℝ) (hy : 0 < y) (hel : 0 < el)
    (hne : 1 - (el * y / √(1 + y ^ 2)) ^ 2 / el ^ 2 ≠ 0) :
    1 / (1 - (el * y / √(1 + y ^ 2)) ^ 2 / el ^ 2) - 1 = y ^ 2 := by
  field_simp
  rw [Real.sq_sqrt (by positivity)]
  ring

/-- For y > 0 and ℓ > 0, the position x = ℓy/√(1 + y²) has the derivative dx/dy = ℓ(1 + y²)^(−3/2). -/
theorem deriv_position_wrt_substitution_variable (y el : ℝ) (hy : 0 < y) (hel : 0 < el) :
    deriv (fun y ↦ el * y / √(1 + y ^ 2)) y = el * (1 / (√(1 + y ^ 2)) ^ 3) := by
  have hder : HasDerivAt (fun y ↦ el * y / √(1 + y ^ 2)) _ y :=
    ((hasDerivAt_id' _).const_mul el).fun_div ((((hasDerivAt_id' _).fun_pow 2).const_add 1).sqrt (by positivity)) (by positivity)
  rw [hder.deriv]
  field_simp
  rw [Real.sq_sqrt (by positivity)]
  ring

end ChangeOfVariableForTheOrdering
